import Mathlib

/-!
# Net uptake of hot hydrogen atoms on a surface with sticking and abstraction

Hot hydrogen atoms move over a surface of equivalent sites, of which the fraction th (the coverage) is filled with one H atom each. A hot atom visits sites independently until it either sticks at an empty site or abstracts the adsorbed atom at a filled one, forming H₂ that leaves. The coverage stays fixed during one trajectory. The ratio r is the probability of abstraction per visit to a filled site divided by the probability of sticking per visit to an empty site. Ps and Pa are the probabilities that a hot atom ends by sticking or by abstraction. The net uptake s = (1 − (1 + r)·th)/(1 − (1 − r)·th) is the mean change in the number of adsorbed atoms per hot atom. It vanishes at the saturation coverage 1/(1 + r).
-/

open Real

namespace NetUptakeOfHotHydrogenAtoms

/-- The probability of sticking minus the probability of abstraction equals the net uptake s per hot atom. -/
theorem net_uptake_eq_sticking_sub_abstraction (r th Pa Ps s : ℝ) (hr : 0 < r) (hth : 0 < th) (hne : 1 - th + r * th ≠ 0)
    (hne1 : 1 - (1 - r) * th ≠ 0) (ePa : Pa = r * th / (1 - th + r * th))
    (ePs : Ps = (1 - th) / (1 - th + r * th))
    (es : s = (1 - (1 + r) * th) / (1 - (1 - r) * th)) :
    Ps - Pa = s := by
  subst es ePs ePa
  ring

/-- The denominator of the net uptake s equals its numerator times (1 − r)/(1 + r), plus the constant 2r/(1 + r). -/
theorem uptake_denominator_eq_multiple_of_numerator_add_const (r th : ℝ) (hr : 0 < r) (hth : 0 < th) :
    1 - (1 - r) * th = (1 - r) / (1 + r) * (1 - (1 + r) * th) + 2 * r / (1 + r) := by
  field_simp
  ring

/-- The derivative of the net uptake with respect to the coverage th is −2r/(1 − (1 − r)·th)². -/
theorem deriv_net_uptake_wrt_coverage (r th : ℝ) (hr : 0 < r) (hth : 0 < th) (hne : 1 - (1 - r) * th ≠ 0)
    (hne1 : (1 - (1 - r) * th) ^ 2 ≠ 0) :
    deriv (fun th ↦ (1 - (1 + r) * th) / (1 - (1 - r) * th)) th = (-2) * r / (1 - (1 - r) * th) ^ 2 := by
  have hder : HasDerivAt (fun th ↦ (1 - (1 + r) * th) / (1 - (1 - r) * th)) _ th :=
    (((hasDerivAt_id' _).const_mul (1 + r)).const_sub 1).fun_div (((hasDerivAt_id' _).const_mul (1 - r)).const_sub 1) hne
  rw [hder.deriv]
  ring

/-- At the saturation coverage 1/(1 + r), the derivative of the net uptake with respect to the coverage is −(1 + r)²/(2r). -/
theorem deriv_net_uptake_at_saturation (r : ℝ) (hr : 0 < r) (hne : 1 - (1 - r) * (1 / (1 + r)) ≠ 0) :
    deriv (fun th ↦ (1 - (1 + r) * th) / (1 - (1 - r) * th)) (1 / (1 + r)) = (-(1 + r) ^ 2) / (2 * r) := by
  have hder : HasDerivAt (fun th ↦ (1 - (1 + r) * th) / (1 - (1 - r) * th)) _ (1 / (1 + r)) :=
    (((hasDerivAt_id' _).const_mul (1 + r)).const_sub 1).fun_div (((hasDerivAt_id' _).const_mul (1 - r)).const_sub 1) (by positivity)
  rw [hder.deriv]
  grind

end NetUptakeOfHotHydrogenAtoms
